import Mathlib

/-!
# Overlap factor for acoustic-phonon scattering in a Kane band

An electron in the conduction band of a semiconductor is scattered elastically by longitudinal acoustic phonons. The band follows a Kane model with one s-like and three p-like cell functions, without spin–orbit coupling, and the deformation energy is the same for all four. The electron energy en is measured from the s edge, which lies gp above the p edge. The state has the s weight ws and the total p weight wp. The s–p coupling is pp times the wave-vector component, and ss = pp²k² is its square summed over the three components, with k the wave number. The ratio x = en/gp is the nonparabolicity parameter times the energy. Fx is the overlap factor: the squared overlap of the cell parts of two states of equal energy, averaged over all directions of the final wave vector.
-/

open Real

namespace OverlapFactorForAcousticPhononScattering

/-- The number of states per volume and spin with wave number below k = √ss/pp is k³/(6π²). Its derivative with respect to ss is k/(4π²pp²). -/
theorem deriv_state_count_wrt_sq_coupling (pp ss : ℝ) (hpp : 0 < pp) (hss : 0 < ss) :
    deriv (fun ss ↦ (√ss / pp) ^ 3 / (6 * π ^ 2)) ss = √ss / pp / (4 * π ^ 2 * pp ^ 2) := by
  have hder : HasDerivAt (fun ss ↦ (√ss / pp) ^ 3 / (6 * π ^ 2)) _ ss :=
    ((((hasDerivAt_id' _).sqrt (by positivity)).div_const pp).fun_pow 3).div_const (6 * π ^ 2)
  rw [hder.deriv]
  grind

/-- The squared s weight plus one third of the squared p weight equals the overlap factor, written out in terms of en/gp. -/
theorem sq_weights_eq_overlap_factor (en gp wp ws : ℝ) (hen : 0 < en) (hgp : 0 < gp) (ewp : wp = en / (2 * en + gp))
    (ews : ws = (en + gp) / (2 * en + gp)) :
    ws ^ 2 + wp ^ 2 / 3 = ((1 + en / gp) ^ 2 + (en / gp) ^ 2 / 3) / (1 + 2 * en / gp) ^ 2 := by
  subst ews ewp
  field_simp
  ring

/-- The density-of-states factor 1 + 2x times the overlap factor equals 1 + 4x²/(3(1 + 2x)). -/
theorem density_factor_mul_overlap_factor (x Fx : ℝ) (hx : 0 < x) (eFx : Fx = ((1 + x) ^ 2 + x ^ 2 / 3) / (1 + 2 * x) ^ 2) :
    (1 + 2 * x) * Fx = 1 + 4 * x ^ 2 / (3 * (1 + 2 * x)) := by
  subst eFx
  field_simp
  ring

end OverlapFactorForAcousticPhononScattering
